import Mathlib

/-!
# Saturating implant damage and the excess from batched updates

A simulation of germanium implantation into silicon tracks the density n of displaced atoms in a target cell. Damage grows with the running dose D′ (ions per area) as dn/dD′ = g(1 − n/n_s), starting from n = 0. The damage density g produced per unit dose in undamaged material and the saturation density n_s are constant.

The variable x is the scaled running dose gD′/n_s, and 1 − exp(−x) is the damage fraction n/n_s under this law. If the damage is updated only after each batch of scaled dose h, the simulation overestimates it. To leading order in small h, the excess density is n_s·h·x·exp(−x)/2, so x·exp(−x) is this leading excess divided by n_s·h/2.
-/

open Real

namespace SaturatingImplantDamageAndTheExcess

/-- For positive scaled dose, the damage fraction 1 − exp(−x) satisfies the scaled growth law: its derivative with respect to x equals one minus the damage fraction. -/
theorem damage_fraction_satisfies_growth_law (x : ℝ) (hx : 0 < x) :
    deriv (fun x ↦ 1 - exp (-x)) x = 1 - (1 - exp (-x)) := by
  have hder : HasDerivAt (fun x ↦ 1 - exp (-x)) _ x :=
    (hasDerivAt_id' _).fun_neg.exp.const_sub 1
  rw [hder.deriv]
  ring

/-- For positive scaled dose, the derivative of the scaled leading excess x·exp(−x) with respect to x is (1 − x)·exp(−x). -/
theorem deriv_scaled_leading_excess (x : ℝ) (hx : 0 < x) :
    deriv (fun x ↦ x * exp (-x)) x = (1 - x) * exp (-x) := by
  have hder : HasDerivAt (fun x ↦ x * exp (-x)) _ x :=
    (hasDerivAt_id' _).fun_mul (hasDerivAt_id' _).fun_neg.exp
  rw [hder.deriv]
  ring

end SaturatingImplantDamageAndTheExcess
